import Mathlib

/-!
# Two-state model of thermally activated magnetisation reversal in a single-domain grain

A single-domain grain with uniaxial anisotropy sits in a constant reverse field along its easy axis, weaker than the anisotropy field. Its two energy wells are modelled as two states, with postulated thermal jump rates: wf out of the initial well, into the field direction, and wb for the jump back. The probability p that the grain is in its initial well after the hold time tt starts at 1 and obeys the rate equation dp/d(tt) = −wf·p + wb·(1 − p).

The coercive field for a given hold time is the field at which p = 1/2. With the rate ratio r = wb/wf, which lies between 0 and 1 in a nonzero reverse field, this condition reads wf·tt = λ(r), where λ(r) = (ln 2 − ln(1 − r))/(1 + r). In the theorems, log is the natural logarithm.
-/

open Real

namespace TwoStateModelOfThermallyActivated

/-- For positive rates wf and wb and positive time tt, the probability p = (wb + wf·exp(−(wf + wb)·tt))/(wf + wb) satisfies the two-state rate equation dp/d(tt) = −wf·p + wb·(1 − p). -/
theorem unswitched_probability_solves_rate_equation (wf wb tt : ℝ) (hwf : 0 < wf) (hwb : 0 < wb) (htt : 0 < tt) :
    deriv (fun tt ↦ (wb + wf * exp ((-(wf + wb)) * tt)) / (wf + wb)) tt = (-wf) * (wb + wf * exp ((-(wf + wb)) * tt)) / (wf + wb) + wb * (1 - (wb + wf * exp ((-(wf + wb)) * tt)) / (wf + wb)) := by
  have hder : HasDerivAt (fun tt ↦ (wb + wf * exp ((-(wf + wb)) * tt)) / (wf + wb)) _ tt :=
    ((((hasDerivAt_id' _).const_mul (-(wf + wb))).exp.const_mul wf).const_add wb).div_const (wf + wb)
  rw [hder.deriv]
  field_simp
  ring

/-- For a rate ratio r > 0 with r ≠ 1, the function λ(r) = (ln 2 − ln(1 − r))/(1 + r) in the coercive condition has the derivative dλ/dr = ((1 + r)/(1 − r) − ln 2 + ln(1 − r))/(1 + r)². -/
theorem half_switching_threshold_deriv_wrt_rate_ratio (r : ℝ) (hr : 0 < r) (hne : 1 - r ≠ 0) :
    deriv (fun r ↦ (log 2 - log (1 - r)) / (1 + r)) r = ((1 + r) / (1 - r) - log 2 + log (1 - r)) / (1 + r) ^ 2 := by
  have hder : HasDerivAt (fun r ↦ (log 2 - log (1 - r)) / (1 + r)) _ r :=
    ((((hasDerivAt_id' _).const_sub 1).log hne).const_sub (log 2)).fun_div ((hasDerivAt_id' _).const_add 1) (by positivity)
  rw [hder.deriv]
  ring

end TwoStateModelOfThermallyActivated
